import Mathlib

/-!
# Surface tension and viscosity from the oscillations of a levitated drop

An incompressible, weakly viscous Newtonian drop oscillates freely with small amplitude. Its surface is deformed by a·Pₗ(cos θ), with Pₗ the Legendre polynomial of degree l (a positive real in the theorems). The mode has surface energy kₗa²/2, kinetic energy mₗȧ²/2 and dissipated power bₗȧ², the last two computed from potential flow. Its squared angular frequency is kₗ/mₗ and its amplitude decay rate is bₗ/(2mₗ). The expressions for these coefficients and for the solid-angle averages ⟨·⟩ are taken as given.

Rs is the radius at rest, d the density and Ms the mass. The symbol w is the surface tension in the frequency theorems and the dynamic viscosity in the decay-rate theorem. For l = 2, fs is the frequency (cycles per unit time) and Gs the amplitude decay rate; they give the surface tension 3π·Ms·fs²/8 and the viscosity 3·Ms·Gs/(20π·Rs).
-/

open Real

namespace SurfaceTensionAndViscosityFromThe

/-- The coefficient of a² in the excess surface area at fixed volume, 4π/(2l+1)·[−2 + 1 + l(l+1)/2], equals 2π(l−1)(l+2)/(2l+1). -/
theorem excess_area_coefficient (l : ℝ) (hl : 0 < l) :
    4 * π / (2 * l + 1) * ((-2) + 1 + l * (l + 1) / 2) = 2 * π * (l - 1) * (l + 2) / (2 * l + 1) := by
  ring

/-- With surface tension w, the stiffness kₗ = 4πw(l−1)(l+2)/(2l+1) divided by the effective mass mₗ = 4π·d·Rs³/(l(2l+1)) gives the squared angular frequency l(l−1)(l+2)·w/(d·Rs³). -/
theorem squared_angular_frequency_from_stiffness_and_inertia (d w Rs l : ℝ) (hd : 0 < d) (hw : 0 < w) (hRs : 0 < Rs) (hl : 0 < l) :
    4 * π * w * (l - 1) * (l + 2) / (2 * l + 1) / (4 * π * d * Rs ^ 3 / (l * (2 * l + 1))) = l * (l - 1) * (l + 2) * w / (d * Rs ^ 3) := by
  field_simp

/-- The angular factor in the mean squared speed of the potential flow, the sum of ⟨Pₗ²⟩ = 1/(2l+1) and ⟨(dPₗ/dθ)²⟩/l² = (l+1)/(l(2l+1)), equals 1/l. -/
theorem angular_factor_of_mean_squared_speed (l : ℝ) (hl : 0 < l) :
    (1 + (l + 1) / l) / (2 * l + 1) = 1 / l := by
  field_simp
  ring

/-- With dynamic viscosity w, the damping coefficient bₗ = 8πw·Rs(l−1)/l divided by twice the effective mass mₗ = 4π·d·Rs³/(l(2l+1)) gives the amplitude decay rate (l−1)(2l+1)·w/(d·Rs²). -/
theorem decay_rate_from_damping_and_inertia (d w Rs l : ℝ) (hd : 0 < d) (hw : 0 < w) (hRs : 0 < Rs) (hl : 0 < l) :
    8 * π * w * Rs * (l - 1) / l / (2 * 4 * π * d * Rs ^ 3 / (l * (2 * l + 1))) = (l - 1) * (2 * l + 1) * w / (d * Rs ^ 2) := by
  field_simp
  ring

/-- For l = 2, surface tension w and density 3·Ms/(4π·Rs³), the expression for the squared angular frequency reduces to 32πw/(3·Ms), in which the radius has cancelled. -/
theorem lowest_mode_squared_angular_frequency_from_mass (w Ms Rs : ℝ) (hw : 0 < w) (hMs : 0 < Ms) (hRs : 0 < Rs) :
    2 * (2 - 1) * (2 + 2) * w / (3 * Ms / (4 * π * Rs ^ 3) * Rs ^ 3) = 32 * π * w / (3 * Ms) := by
  field_simp
  ring

/-- At fixed mass, fs times the derivative of the logarithm of the inferred surface tension 3π·Ms·fs²/8 with respect to fs equals 2. -/
theorem surface_tension_log_sensitivity_to_frequency (Ms fs : ℝ) (hMs : 0 < Ms) (hfs : 0 < fs) :
    fs * deriv (fun fs ↦ log (3 * π * Ms * fs ^ 2 / 8)) fs = 2 := by
  have hder : HasDerivAt (fun fs ↦ log (3 * π * Ms * fs ^ 2 / 8)) _ fs :=
    ((((hasDerivAt_id' _).fun_pow 2).const_mul (3 * π * Ms)).div_const 8).log (by positivity)
  rw [hder.deriv]
  field_simp
  ring

/-- At fixed mass and decay rate, Rs times the derivative of the logarithm of the inferred viscosity 3·Ms·Gs/(20π·Rs) with respect to Rs equals −1. -/
theorem viscosity_log_sensitivity_to_radius (Ms Rs Gs : ℝ) (hMs : 0 < Ms) (hRs : 0 < Rs) (hGs : 0 < Gs) :
    Rs * deriv (fun Rs ↦ log (3 * Ms * Gs / (20 * π * Rs))) Rs = -1 := by
  have hder : HasDerivAt (fun Rs ↦ log (3 * Ms * Gs / (20 * π * Rs))) _ Rs :=
    ((hasDerivAt_const _ (3 * Ms * Gs)).fun_div ((hasDerivAt_id' _).const_mul (20 * π)) (by positivity)).log (by positivity)
  rw [hder.deriv]
  field_simp
  ring

end SurfaceTensionAndViscosityFromThe
